import Mathlib

/-!
# Initial residual and storage-error limit in the Hotelling–Schulz inverse

The iteration Xₙ₊₁ = 2Xₙ − XₙSXₙ approximates the inverse of a symmetric positive definite overlap matrix S with extreme eigenvalues λmin, λmax and condition number κ = λmax/λmin > 1. Starting from X₀ = 2I/(λmin + λmax), an eigenvalue λ of S gives the eigenvalue 1 − 2λ/(λmin + λmax) of the residual I − SX₀, whose spectral norm is ρ = (κ − 1)/(κ + 1). If truncation or rounding adds an error of norm at most δ to each iterate, the residual norms are bounded by yₙ, where yₙ₊₁ = yₙ² + d, y₀ = ρ and d = λmax·δ. This bound falls to a floor when d < ρ(1 − ρ).

In the first theorem, t is λmin and x is κ − 1, so (1 + x)·t is λmax. In the second, x is κ itself.
-/

open Real

namespace InitialResidualAndStorageErrorLimit

/-- The eigenvalue 1 − 2λmin/(λmin + λmax) of the initial residual equals (κ − 1)/(κ + 1), where λmin = t > 0, κ = 1 + x > 1 and λmax = κ·λmin. -/
theorem initial_residual_eigenvalue_at_lambda_min (x t : ℝ) (hx : 0 < x) (ht : 0 < t) :
    1 - 2 * t / (t + (1 + x) * t) = (1 + x - 1) / (1 + x + 1) := by
  field_simp
  ring

/-- With ρ = (κ − 1)/(κ + 1) and κ = x, the limit ρ(1 − ρ) in the condition on d equals 2(κ − 1)/(κ + 1)². -/
theorem storage_error_limit_in_terms_of_condition_number (x : ℝ) (hx : 0 < x) :
    (x - 1) / (x + 1) * (1 - (x - 1) / (x + 1)) = 2 * (x - 1) / (x + 1) ^ 2 := by
  field_simp
  ring

end InitialResidualAndStorageErrorLimit
